import Mathlib

/-!
# Mean and variance of a finite energy spectrum

A system with finitely many states and temperature-independent levels is in canonical equilibrium. Energies are measured from the ground level, of degeneracy g, and y = 1/(kT). The spectrum's mean and variance weight all states equally. They give, respectively, the area under the heat capacity C(T) and the coefficient of its tail, C ≈ variance/(kT²).

In the three-level case, a doublet lies at energy u and a singlet at v; Zg is the partition function and Ug the thermal mean energy. In the two-level case, s excited states share the energy u; the mean is us/(g + s) and the variance u²gs/(g + s)². For equally spaced spin levels, s is instead a positive magnetic quantum number (in the difference of cubes) or the spin itself (in the variance). The variables y, u, v, g, s are positive reals, except where y is set to zero.
-/

open Real

namespace MeanAndVarianceOfAFinite

/-- For a g-fold ground level, a doublet at u and a singlet at v, minus the derivative of the logarithm of the partition function with respect to y equals the thermal mean energy Ug. -/
theorem three_level_energy_eq_neg_deriv_log_partition (y u v g Zg Ug : ℝ) (hy : 0 < y) (hu : 0 < u) (hv : 0 < v) (hg : 0 < g)
    (eZg : Zg = g + 2 * exp ((-y) * u) + exp ((-y) * v))
    (eUg : Ug = (2 * u * exp ((-y) * u) + v * exp ((-y) * v)) / Zg) :
    -deriv (fun y ↦ log (g + 2 * exp ((-y) * u) + exp ((-y) * v))) y = Ug := by
  subst eUg eZg
  have hder : HasDerivAt (fun y ↦ log (g + 2 * exp ((-y) * u) + exp ((-y) * v))) _ y :=
    (((((hasDerivAt_id' _).fun_neg.mul_const u).exp.const_mul 2).const_add g).fun_add ((hasDerivAt_id' _).fun_neg.mul_const v).exp).log (by positivity)
  rw [hder.deriv]
  ring

/-- For g ground states and s excited states at energy u, minus the derivative of the logarithm of the partition function with respect to y, taken at y = 0 (infinite temperature), equals the mean of the spectrum, us/(g + s). -/
theorem two_level_energy_at_infinite_temperature (u g s : ℝ) (hu : 0 < u) (hg : 0 < g) (hs : 0 < s) :
    -deriv (fun y ↦ log (g + s * exp ((-y) * u))) 0 = u * s / (g + s) := by
  have hder : HasDerivAt (fun y ↦ log (g + s * exp ((-y) * u))) _ 0 :=
    ((((hasDerivAt_id' _).fun_neg.mul_const u).exp.const_mul s).const_add g).log (by positivity)
  rw [hder.deriv]
  simp
  ring

/-- The two-level variance u²gs/(g + s)² equals the square of the mean us/(g + s) times the ratio g/s of ground to excited states. -/
theorem two_level_variance_eq_mean_sq_mul_degeneracy_ratio (u g s : ℝ) (hu : 0 < u) (hg : 0 < g) (hs : 0 < s) :
    u ^ 2 * g * s / (g + s) ^ 2 = (u * s / (g + s)) ^ 2 * g / s := by
  field_simp

/-- With the two-level mean us/(g + s) and variance u²gs/(g + s)², the mean plus the variance divided by the mean equals the excitation energy u. -/
theorem two_level_mean_add_variance_div_mean_eq_gap (u g s : ℝ) (hu : 0 < u) (hg : 0 < g) (hs : 0 < s) :
    u * s / (g + s) + u ^ 2 * g * s / (g + s) ^ 2 / (u * s / (g + s)) = u := by
  field_simp
  ring

/-- For a positive magnetic quantum number s, the cubes of s + 1/2 and s − 1/2 differ by 3s² + 1/4. -/
theorem magnetic_quantum_number_cube_difference (s : ℝ) (hs : 0 < s) :
    (s + 1 / 2) ^ 3 - (s - 1 / 2) ^ 3 = 3 * s ^ 2 + 1 / 4 := by
  ring

/-- For a spin s with n = 2s + 1 equally spaced levels, the two expressions (n² − 1)/12 and s(s + 1)/3 for the variance, in units of the squared level spacing, are equal. -/
theorem spin_level_variance_expressions_agree (s : ℝ) (hs : 0 < s) :
    ((2 * s + 1) ^ 2 - 1) / 12 = s * (s + 1) / 3 := by
  ring

end MeanAndVarianceOfAFinite
